import Mathlib

/-!
# Sensitivity of the peak temperature in flash heating to fluence and flash duration

A uniformly preheated germanium wafer absorbs a square light flash evenly over its front face. It is treated as a solid half-space with constant material properties, one-dimensional heat flow and no heat loss.

Ts is the preheat temperature, Fs the fluence (energy absorbed per unit area), ts the flash duration, ks the thermal conductivity, and Cs the heat capacity per unit volume (density times specific heat). All five are positive.

In this model the front face reaches its peak temperature, Ts + 2·Fs/√(π·ks·Cs·ts), at the end of the flash. The theorems take this expression as given; its second term is the peak rise above the preheat. They differentiate the peak temperature with respect to Fs and to ts, each time holding the other four quantities fixed.
-/

open Real

namespace SensitivityOfThePeakTemperatureIn

/-- The fluence times the derivative of the peak temperature with respect to the fluence equals the peak rise above the preheat. -/
theorem fluence_mul_deriv_peak_temperature_eq_rise (Cs ks ts Fs Ts : ℝ) (hCs : 0 < Cs) (hks : 0 < ks) (hts : 0 < ts) (hFs : 0 < Fs)
    (hTs : 0 < Ts) :
    Fs * deriv (fun Fs ↦ Ts + 2 * Fs / √(π * ks * Cs * ts)) Fs = 2 * Fs / √(π * ks * Cs * ts) := by
  have hder : HasDerivAt (fun Fs ↦ Ts + 2 * Fs / √(π * ks * Cs * ts)) _ Fs :=
    (((hasDerivAt_id' _).const_mul 2).div_const (√(π * ks * Cs * ts))).const_add Ts
  rw [hder.deriv]
  ring

/-- At fixed fluence, the flash duration times the derivative of the peak temperature with respect to the duration equals minus one half of the peak rise above the preheat. -/
theorem duration_mul_deriv_peak_temperature_eq_neg_half_rise (Cs ks ts Fs Ts : ℝ) (hCs : 0 < Cs) (hks : 0 < ks) (hts : 0 < ts) (hFs : 0 < Fs)
    (hTs : 0 < Ts) :
    ts * deriv (fun ts ↦ Ts + 2 * Fs / √(π * ks * Cs * ts)) ts = (-(1 / 2)) * 2 * Fs / √(π * ks * Cs * ts) := by
  have hder : HasDerivAt (fun ts ↦ Ts + 2 * Fs / √(π * ks * Cs * ts)) _ ts :=
    ((hasDerivAt_const _ (2 * Fs)).fun_div (((hasDerivAt_id' _).const_mul (π * ks * Cs)).sqrt (by positivity)) (by positivity)).const_add Ts
  rw [hder.deriv]
  field_simp
  rw [Real.sq_sqrt (by positivity)]
  ring

end SensitivityOfThePeakTemperatureIn
